import Mathlib

/-!
# Noise power delivered by a resistor to a matched load

A noisy resistor is represented by a noise voltage source in series with a noiseless resistance a > 0. A load of resistance y is connected to it. In a frequency band of width B, where the source has the constant one-sided spectral density S_V, the mean square noise voltage is S_V·B, and the load receives the noise power S_V·B·y/(a + y)². The expression y/(a + y)² in the theorems is this power divided by the mean square noise voltage. The load is matched when y = a.
-/

open Real

namespace NoisePowerDeliveredByAResistor

/-- The derivative of the load's noise power with respect to the load resistance, at fixed mean square noise voltage, is zero when the load resistance equals the source resistance. -/
theorem deriv_load_power_eq_zero_at_matched_load (a : ℝ) (ha : 0 < a) :
    deriv (fun y ↦ y / (a + y) ^ 2) a = 0 := by
  have hder : HasDerivAt (fun y ↦ y / (a + y) ^ 2) _ a :=
    (hasDerivAt_id' _).fun_div (((hasDerivAt_id' _).const_add a).fun_pow 2) (by positivity)
  rw [hder.deriv]
  ring

/-- The noise power received by a matched load, per unit mean square noise voltage, is 1/(4a). -/
theorem matched_load_power_eq_one_div_four_mul_resistance (a : ℝ) (ha : 0 < a) :
    a / (a + a) ^ 2 = 1 / (4 * a) := by
  field_simp
  ring

end NoisePowerDeliveredByAResistor
